import Mathlib

/-!
# A radial temperature mode in a plate heated by a disc and cooled at the back

A circular plate of constant isotropic conductivity is in a steady state without internal heat generation. Heat enters uniformly through a smaller coaxial disc on the front face. The rest of that face and the edge are insulated, and the back face loses heat to a coolant with a uniform heat transfer coefficient.

Lengths are divided by the plate radius: zz is the depth from the front face, tt the plate thickness. The temperature above the coolant is divided by source flux × plate radius / conductivity. One of its radial modes is J₀(dd·ρ), with ρ the scaled radius and dd a positive zero of the Bessel function J₁. ff is the coefficient of this mode in the source profile (1 on the disc, 0 outside), here taken positive. bb is heat transfer coefficient × plate radius / conductivity. The function of zz being differentiated is the mode's amplitude.
-/

open Real

namespace ARadialTemperatureModeInA

/-- At the front face, minus the derivative of the mode's amplitude with respect to depth equals the mode's coefficient ff in the source profile. -/
theorem mode_amplitude_satisfies_source_face_condition (dd bb tt ff : ℝ) (hdd : 0 < dd) (hbb : 0 < bb) (htt : 0 < tt) (hff : 0 < ff) :
    -deriv (fun zz ↦ ff / dd * (cosh (dd * (tt - zz)) + bb / dd * sinh (dd * (tt - zz))) / (sinh (dd * tt) + bb / dd * cosh (dd * tt))) 0 = ff := by
  have hder : HasDerivAt (fun zz ↦ ff / dd * (cosh (dd * (tt - zz)) + bb / dd * sinh (dd * (tt - zz))) / (sinh (dd * tt) + bb / dd * cosh (dd * tt))) _ 0 :=
    (((((hasDerivAt_id' _).const_sub tt).const_mul dd).cosh.fun_add ((((hasDerivAt_id' _).const_sub tt).const_mul dd).sinh.const_mul (bb / dd))).const_mul (ff / dd)).div_const (sinh (dd * tt) + bb / dd * cosh (dd * tt))
  rw [hder.deriv]
  field_simp
  ring

/-- At the back face, minus the derivative of the mode's amplitude with respect to depth equals bb times the amplitude there. -/
theorem mode_amplitude_satisfies_cooled_face_condition (dd bb tt ff : ℝ) (hdd : 0 < dd) (hbb : 0 < bb) (htt : 0 < tt) (hff : 0 < ff) :
    -deriv (fun zz ↦ ff / dd * (cosh (dd * (tt - zz)) + bb / dd * sinh (dd * (tt - zz))) / (sinh (dd * tt) + bb / dd * cosh (dd * tt))) tt = bb * (ff / dd * (cosh (dd * (tt - tt)) + bb / dd * sinh (dd * (tt - tt))) / (sinh (dd * tt) + bb / dd * cosh (dd * tt))) := by
  have hder : HasDerivAt (fun zz ↦ ff / dd * (cosh (dd * (tt - zz)) + bb / dd * sinh (dd * (tt - zz))) / (sinh (dd * tt) + bb / dd * cosh (dd * tt))) _ tt :=
    (((((hasDerivAt_id' _).const_sub tt).const_mul dd).cosh.fun_add ((((hasDerivAt_id' _).const_sub tt).const_mul dd).sinh.const_mul (bb / dd))).const_mul (ff / dd)).div_const (sinh (dd * tt) + bb / dd * cosh (dd * tt))
  rw [hder.deriv]
  simp only [Real.sinh_eq, Real.cosh_eq, Real.tanh_eq_sinh_div_cosh]
  field_simp
  ring

end ARadialTemperatureModeInA
